import Mathlib

/-!
# Grand potential of a weak-coupling superconductor with an anisotropic gap

A clean superconductor with pairing strength g is treated in weak-coupling mean-field theory. Its gap is Δ·f(k), with fixed shape f and ⟨|f|²⟩ = 1, where ⟨…⟩ is the Fermi-surface average. Relative to the normal state, the grand potential per volume is δΩ = Δ²/g − N₀⟨W⟩, with N₀ the density of states per spin. W is the integral of (4/bt)·ln[cosh(bt·E/2)/cosh(bt·xi/2)] over xi from 0 to the cutoff. Here xi is the band energy measured from the chemical potential, y = Δ²|f|² the squared gap modulus, E = √(xi² + y) the quasiparticle energy, and bt = 1/(k_B T).

Near the transition temperature T_c, the Landau expansion is δΩ/N₀ ≈ −t·Δ² + bq·Δ⁴/2. Here t = 1 − T/T_c, and bq is the product of b = 7ζ(3)/(8π²(k_B T_c)²) and Q = ⟨|f|⁴⟩.
-/

open Real

namespace GrandPotentialOfAWeakCoupling

/-- For positive xi, y and bt, the derivative of the integrand of W with respect to the squared gap modulus y is tanh(bt·E/2)/E, where E = √(xi² + y). -/
theorem deriv_grand_potential_integrand_wrt_gap_squared (xi y bt : ℝ) (hxi : 0 < xi) (hy : 0 < y) (hbt : 0 < bt) :
    deriv (fun y ↦ 4 / bt * log (cosh (bt * √(xi ^ 2 + y) / 2) / cosh (bt * xi / 2))) y = tanh (bt * √(xi ^ 2 + y) / 2) / √(xi ^ 2 + y) := by
  have hder : HasDerivAt (fun y ↦ 4 / bt * log (cosh (bt * √(xi ^ 2 + y) / 2) / cosh (bt * xi / 2))) _ y :=
    (((((((hasDerivAt_id' _).const_add (xi ^ 2)).sqrt (by positivity)).const_mul bt).div_const 2).cosh.div_const (cosh (bt * xi / 2))).log (by positivity)).const_mul (4 / bt)
  rw [hder.deriv]
  simp only [Real.sinh_eq, Real.cosh_eq, Real.tanh_eq_sinh_div_cosh]
  field_simp
  ring

/-- For positive t and bq, the Landau expression −t·Δ² + bq·Δ⁴/2 takes the value −t²/(2·bq) at Δ² = t/bq. -/
theorem landau_expansion_value_at_gap_squared_t_div_bq (t bq : ℝ) (ht : 0 < t) (hbq : 0 < bq) :
    (-t) * (t / bq) + bq * (t / bq) ^ 2 / 2 = (-t ^ 2) / (2 * bq) := by
  field_simp
  ring

end GrandPotentialOfAWeakCoupling
